import Mathlib

/-!
# Order-(Zα)⁴ level shift of two spinless particles, with and without the contact term

Two spinless particles with masses ma, mb and charges −e, Ze are Coulomb-bound (ħ = c = 1); za = Zα, mr is the reduced mass, et = mr²/(ma·mb). Quantum numbers are n, l; d stands for δₗ₀, though the theorems take l > 0 and d arbitrary.

In units mr = za = 1, eb is the Bohr energy, and the hydrogenic expectation values, given as hypotheses, are inv1 = ⟨1/r⟩, inv2 = ⟨1/r²⟩, pfour = ⟨p⁴⟩, anti = ⟨{p²,1/r}⟩, angl = ⟨L²/r³⟩, wgood = ⟨W⟩, where W = pᵢ(δᵢⱼ+r̂ᵢr̂ⱼ)r⁻¹pⱼ. The incorrect wbad omits the contact term from ∇²(1/r) = −4πδ³(r).

The order-(Zα)⁴ Breit shift "final" comprises the kinetic shift kin and orbit-orbit shift oogood; wbad turns final into "wrong" and oogood into oobad. In units mr·za⁴, kg is the Klein–Gordon term, and recgood, recbad are the coefficients of et in final, wrong.
-/

open Real

namespace OrderZLevelShiftOfTwo

/-- The sum of the inverse cubes of the two masses equals (1 − 3·et)/mr³. -/
theorem inverse_mass_cubes_in_reduced_mass (ma mb mr et : ℝ) (hma : 0 < ma) (hmb : 0 < mb) (emr : mr = ma * mb / (ma + mb))
    (eet : et = mr ^ 2 / (ma * mb)) :
    1 / ma ^ 3 + 1 / mb ^ 3 = (1 - 3 * et) / mr ^ 3 := by
  subst eet emr
  field_simp
  ring

/-- With the Bohr energy and the hydrogenic values of ⟨1/r⟩ and ⟨1/r²⟩, the expression 4(eb² + 2·eb·⟨1/r⟩ + ⟨1/r²⟩) for ⟨p⁴⟩ equals 8/((2l+1)n³) − 3/n⁴. -/
theorem p_fourth_from_radial_moments (n l eb inv1 inv2 pfour : ℝ) (hn : 0 < n) (hl : 0 < l) (eeb : eb = (-1) / (2 * n ^ 2))
    (einv1 : inv1 = 1 / n ^ 2) (einv2 : inv2 = 2 / ((2 * l + 1) * n ^ 3))
    (epfour : pfour = 8 / ((2 * l + 1) * n ^ 3) - 3 / n ^ 4) :
    4 * (eb ^ 2 + 2 * eb * inv1 + inv2) = pfour := by
  subst epfour einv2 einv1 eeb
  ring

/-- The kinetic shift −(1/ma³ + 1/mb³)(mr·za)⁴·pfour/8 equals mr·za⁴(1 − 3·et) times the Klein–Gordon term 3/(8n⁴) − 1/((2l+1)n³). -/
theorem kinetic_shift_proportional_to_klein_gordon_term (n l ma mb za mr et kg pfour kin : ℝ) (hn : 0 < n) (hl : 0 < l) (hma : 0 < ma)
    (hmb : 0 < mb) (hza : 0 < za) (emr : mr = ma * mb / (ma + mb))
    (eet : et = mr ^ 2 / (ma * mb)) (ekg : kg = 3 / (8 * n ^ 4) - 1 / ((2 * l + 1) * n ^ 3))
    (epfour : pfour = 8 / ((2 * l + 1) * n ^ 3) - 3 / n ^ 4)
    (ekin : kin = (-(1 / ma ^ 3 + 1 / mb ^ 3)) / 8 * (mr * za) ^ 4 * pfour) :
    kin = mr * za ^ 4 * (1 - 3 * et) * kg := by
  subst ekin epfour ekg eet emr
  field_simp
  ring

/-- With the Bohr energy and the hydrogenic values of ⟨1/r⟩ and ⟨1/r²⟩, the expression 4(eb·⟨1/r⟩ + ⟨1/r²⟩) for ⟨{p²,1/r}⟩ equals 8/((2l+1)n³) − 2/n⁴. -/
theorem anticommutator_from_radial_moments (n l anti eb inv1 inv2 : ℝ) (hn : 0 < n) (hl : 0 < l)
    (eanti : anti = 8 / ((2 * l + 1) * n ^ 3) - 2 / n ^ 4) (eeb : eb = (-1) / (2 * n ^ 2))
    (einv1 : inv1 = 1 / n ^ 2) (einv2 : inv2 = 2 / ((2 * l + 1) * n ^ 3)) :
    4 * (eb * inv1 + inv2) = anti := by
  subst einv2 einv1 eeb eanti
  ring

/-- The kinetic shift and the orbit-orbit shift without the contact term add up to the incorrect level shift mr·za⁴[(3 − et)/(8n⁴) − 1/((2l+1)n³) − et·d/n³]. -/
theorem incorrect_total_shift_without_contact_term (n l ma mb za d mr pfour kin wbad oobad et wrong : ℝ) (hn : 0 < n) (hl : 0 < l)
    (hma : 0 < ma) (hmb : 0 < mb) (hza : 0 < za) (emr : mr = ma * mb / (ma + mb))
    (epfour : pfour = 8 / ((2 * l + 1) * n ^ 3) - 3 / n ^ 4)
    (ekin : kin = (-(1 / ma ^ 3 + 1 / mb ^ 3)) / 8 * (mr * za) ^ 4 * pfour)
    (ewbad : wbad = 6 / ((2 * l + 1) * n ^ 3) - 2 / n ^ 4 + 2 * d / n ^ 3)
    (eoobad : oobad = (-za) / (2 * ma * mb) * (mr * za) ^ 3 * wbad)
    (eet : et = mr ^ 2 / (ma * mb))
    (ewrong : wrong = mr * za ^ 4 * ((3 - et) / (8 * n ^ 4) - 1 / ((2 * l + 1) * n ^ 3) - et * d / n ^ 3)) :
    kin + oobad = wrong := by
  subst ewrong eet eoobad ewbad ekin epfour emr
  field_simp
  ring

/-- The orbit-orbit shift −za·(mr·za)³·wgood/(2·ma·mb) equals −(et/2)·mr·za⁴·wgood. -/
theorem orbit_orbit_shift_in_reduced_mass (n l ma mb za d mr et wgood oogood : ℝ) (hn : 0 < n) (hl : 0 < l) (hma : 0 < ma)
    (hmb : 0 < mb) (hza : 0 < za) (emr : mr = ma * mb / (ma + mb))
    (eet : et = mr ^ 2 / (ma * mb))
    (ewgood : wgood = 6 / ((2 * l + 1) * n ^ 3) - 2 / n ^ 4 - 2 * d / n ^ 3)
    (eoogood : oogood = (-za) / (2 * ma * mb) * (mr * za) ^ 3 * wgood) :
    oogood = (-et) / 2 * mr * za ^ 4 * wgood := by
  subst eoogood ewgood eet emr
  ring

/-- The kinetic shift and the orbit-orbit shift with the contact term add up to the level shift za⁴·mr³[(3/mr² − 1/(ma·mb))/(8n⁴) − 1/(mr²(2l+1)n³) + d/(ma·mb·n³)]. -/
theorem total_shift_with_contact_term (n l ma mb za d mr final pfour kin wgood oogood : ℝ) (hn : 0 < n) (hl : 0 < l)
    (hma : 0 < ma) (hmb : 0 < mb) (hza : 0 < za) (emr : mr = ma * mb / (ma + mb))
    (efinal : final = za ^ 4 * mr ^ 3 * ((3 / mr ^ 2 - 1 / (ma * mb)) / (8 * n ^ 4) - 1 / (mr ^ 2 * (2 * l + 1) * n ^ 3) + d / (ma * mb * n ^ 3)))
    (epfour : pfour = 8 / ((2 * l + 1) * n ^ 3) - 3 / n ^ 4)
    (ekin : kin = (-(1 / ma ^ 3 + 1 / mb ^ 3)) / 8 * (mr * za) ^ 4 * pfour)
    (ewgood : wgood = 6 / ((2 * l + 1) * n ^ 3) - 2 / n ^ 4 - 2 * d / n ^ 3)
    (eoogood : oogood = (-za) / (2 * ma * mb) * (mr * za) ^ 3 * wgood) :
    kin + oogood = final := by
  subst eoogood ewgood ekin epfour efinal emr
  field_simp
  ring

/-- The level shift without the contact term minus the level shift with it equals −2·et·mr·za⁴·d/n³. -/
theorem error_from_omitting_contact_term (n l ma mb za d mr et final wrong : ℝ) (hn : 0 < n) (hl : 0 < l) (hma : 0 < ma)
    (hmb : 0 < mb) (hza : 0 < za) (emr : mr = ma * mb / (ma + mb))
    (eet : et = mr ^ 2 / (ma * mb))
    (efinal : final = za ^ 4 * mr ^ 3 * ((3 / mr ^ 2 - 1 / (ma * mb)) / (8 * n ^ 4) - 1 / (mr ^ 2 * (2 * l + 1) * n ^ 3) + d / (ma * mb * n ^ 3)))
    (ewrong : wrong = mr * za ^ 4 * ((3 - et) / (8 * n ^ 4) - 1 / ((2 * l + 1) * n ^ 3) - et * d / n ^ 3)) :
    wrong - final = (-2) * et * mr * za ^ 4 * d / n ^ 3 := by
  subst ewrong efinal eet emr
  field_simp
  ring

/-- In units of mr·za⁴, the level shift with the contact term is the Klein–Gordon term plus the recoil part et·(d/n³ − 1/(8n⁴)). -/
theorem total_shift_as_klein_gordon_plus_recoil (n l ma mb za d mr et final kg recgood : ℝ) (hn : 0 < n) (hl : 0 < l) (hma : 0 < ma)
    (hmb : 0 < mb) (hza : 0 < za) (emr : mr = ma * mb / (ma + mb))
    (eet : et = mr ^ 2 / (ma * mb))
    (efinal : final = za ^ 4 * mr ^ 3 * ((3 / mr ^ 2 - 1 / (ma * mb)) / (8 * n ^ 4) - 1 / (mr ^ 2 * (2 * l + 1) * n ^ 3) + d / (ma * mb * n ^ 3)))
    (ekg : kg = 3 / (8 * n ^ 4) - 1 / ((2 * l + 1) * n ^ 3))
    (erecgood : recgood = d / n ^ 3 - 1 / (8 * n ^ 4)) :
    final = mr * za ^ 4 * (kg + et * recgood) := by
  subst erecgood ekg efinal eet emr
  field_simp
  ring

/-- In units of mr·za⁴, the level shift without the contact term is the Klein–Gordon term plus the incorrect recoil part et·(−d/n³ − 1/(8n⁴)). -/
theorem incorrect_shift_as_klein_gordon_plus_recoil (n l ma mb za d mr et kg recbad wrong : ℝ) (hn : 0 < n) (hl : 0 < l) (hma : 0 < ma)
    (hmb : 0 < mb) (hza : 0 < za) (emr : mr = ma * mb / (ma + mb))
    (eet : et = mr ^ 2 / (ma * mb)) (ekg : kg = 3 / (8 * n ^ 4) - 1 / ((2 * l + 1) * n ^ 3))
    (erecbad : recbad = (-d) / n ^ 3 - 1 / (8 * n ^ 4))
    (ewrong : wrong = mr * za ^ 4 * ((3 - et) / (8 * n ^ 4) - 1 / ((2 * l + 1) * n ^ 3) - et * d / n ^ 3)) :
    wrong = mr * za ^ 4 * (kg + et * recbad) := by
  subst ewrong erecbad ekg eet emr
  ring

end OrderZLevelShiftOfTwo
